import Mathlib

/-!
# Full depletion and lateral critical field in a RESURF layer

An n layer of thickness t and uniform net donor density Nd lies on a p substrate of uniform net acceptor density Pa. At its side it meets a p⁺ body that takes no voltage. Both junctions carry the same reverse voltage and are treated as one-dimensional, in the depletion approximation and without built-in potentials. The layer is fully depleted from below at the voltage q·Nd·t²·(Pa + Nd)/(2·ep·Pa). The peak field of the lateral junction reaches the critical magnitude Ec at the voltage ep·Ec²/(2·q·Nd). Here q is the elementary charge and ep the permittivity of the semiconductor. Dd is the net dose Nd·t of the layer, and Dcs = ep·Ec/q is the critical sheet density, both in charges per area.
-/

open Real

namespace FullDepletionAndLateralCriticalField

/-- The factor by which the full-depletion voltage grows when the layer doping Nd is doubled at fixed thickness and substrate doping, 2·Nd·(Pa + 2·Nd)/(Nd·(Pa + Nd)), equals 2·(1 + Nd/(Pa + Nd)). -/
theorem full_depletion_voltage_factor_on_doubling_layer_doping (Nd Pa : ℝ) (hNd : 0 < Nd) (hPa : 0 < Pa) :
    2 * Nd * (Pa + 2 * Nd) / (Nd * (Pa + Nd)) = 2 * (1 + Nd / (Pa + Nd)) := by
  field_simp
  ring

/-- The full-depletion voltage divided by the voltage at which the lateral peak field reaches Ec equals the square of q·Nd·t/(ep·Ec), times (Pa + Nd)/Pa. -/
theorem ratio_of_full_depletion_voltage_to_lateral_critical_voltage (q ep Nd Pa t Ec : ℝ) (hq : 0 < q) (hep : 0 < ep) (hNd : 0 < Nd) (hPa : 0 < Pa)
    (ht : 0 < t) (hEc : 0 < Ec) :
    q * Nd * t ^ 2 * (Pa + Nd) / (2 * ep * Pa) / (ep * Ec ^ 2 / (2 * q * Nd)) = (q * Nd * t / (ep * Ec)) ^ 2 * (Pa + Nd) / Pa := by
  field_simp

/-- For a substrate acceptor density P = Nd·Dd²/(Dcs² − Dd²), the squared dose limit Dcs²·P/(P + Nd) equals the squared net dose Dd². -/
theorem squared_dose_limit_equals_squared_dose_at_threshold_substrate_doping (Nd Dd Dcs : ℝ) (hNd : 0 < Nd) (hDd : 0 < Dd) (hDcs : 0 < Dcs)
    (hne : Nd * Dd ^ 2 / (Dcs ^ 2 - Dd ^ 2) + Nd ≠ 0) (hne1 : Dcs ^ 2 - Dd ^ 2 ≠ 0) :
    Dcs ^ 2 * (Nd * Dd ^ 2 / (Dcs ^ 2 - Dd ^ 2)) / (Nd * Dd ^ 2 / (Dcs ^ 2 - Dd ^ 2) + Nd) = Dd ^ 2 := by
  field_simp
  ring

end FullDepletionAndLateralCriticalField
